import Mathlib

/-!
# Diffusion, deposition and size focusing in the growth of colloidal silica

Spherical silica particles grow from a supersaturated solution by steady diffusion through still liquid and first-order deposition at their surface. D is the diffusion coefficient of the dissolved silica, k the rate constant of deposition, ci the concentration far from the particle, ce the solubility, and cs or csurf the concentration at the surface. In the flux theorems, a is the radius of one particle and r the distance from its centre.

In the theorems on size distributions, a is the mean radius of the seeds, m a later mean radius, b the increase in mean radius, and l the length D/k. For a narrow distribution, the standard deviation of the radii is taken to be inversely proportional to the mean radius plus l. qq is the later standard deviation divided by that of the seeds.
-/

open Real

namespace DiffusionDepositionAndSizeFocusingIn

/-- The concentration profile ci − (ci − cs)·a/r around a particle of radius a gives the diffusive flux density D·(ci − cs)/a into its surface. -/
theorem diffusive_flux_at_surface_from_concentration_profile (a D ci cs : ℝ) (ha : 0 < a) (hD : 0 < D) (hci : 0 < ci) (hcs : 0 < cs) :
    D * deriv (fun r ↦ ci - (ci - cs) * a / r) a = D * (ci - cs) / a := by
  have hder : HasDerivAt (fun r ↦ ci - (ci - cs) * a / r) _ a :=
    ((hasDerivAt_const _ ((ci - cs) * a)).fun_div (hasDerivAt_id' _) (by positivity)).const_sub ci
  rw [hder.deriv]
  field_simp
  ring

/-- With the surface concentration (D·ci + k·a·ce)/(D + k·a), first-order deposition consumes the flux density k·D·(ci − ce)/(D + k·a). -/
theorem deposition_flux_from_surface_concentration (a D k ci ce csurf : ℝ) (ha : 0 < a) (hD : 0 < D) (hk : 0 < k) (hci : 0 < ci)
    (hce : 0 < ce) (ecsurf : csurf = (D * ci + k * a * ce) / (D + k * a)) :
    k * (csurf - ce) = k * D * (ci - ce) / (D + k * a) := by
  subst ecsurf
  field_simp
  ring

/-- With the surface concentration (D·ci + k·a·ce)/(D + k·a), diffusion supplies the flux density k·D·(ci − ce)/(D + k·a). -/
theorem diffusive_flux_from_surface_concentration (a D k ci ce csurf : ℝ) (ha : 0 < a) (hD : 0 < D) (hk : 0 < k) (hci : 0 < ci)
    (hce : 0 < ce) (ecsurf : csurf = (D * ci + k * a * ce) / (D + k * a)) :
    D * (ci - csurf) / a = k * D * (ci - ce) / (D + k * a) := by
  subst ecsurf
  field_simp
  ring

/-- Under the width law for a narrow distribution, the negative logarithmic slope of the relative width against the mean radius m is 1 + m/(m + l). -/
theorem local_exponent_of_relative_width (a l m : ℝ) (ha : 0 < a) (hl : 0 < l) (hm : 0 < m) :
    (-m) * deriv (fun m ↦ log ((a + l) / (m * (m + l)))) m = 1 + m / (m + l) := by
  have hder : HasDerivAt (fun m ↦ log ((a + l) / (m * (m + l)))) _ m :=
    ((hasDerivAt_const _ (a + l)).fun_div ((hasDerivAt_id' _).fun_mul ((hasDerivAt_id' _).add_const l)) (by positivity)).log (by positivity)
  rw [hder.deriv]
  field_simp
  ring

/-- If the ratio qq of the standard deviations follows the width law for growth of the mean radius from a to a + b, the length l equals (qq·(a + b) − a)/(1 − qq). -/
theorem control_length_from_width_ratio (a b l qq : ℝ) (ha : 0 < a) (hb : 0 < b) (hl : 0 < l) (hne : 1 - qq ≠ 0)
    (eqq : qq = (a + l) / (a + b + l)) :
    (qq * (a + b) - a) / (1 - qq) = l := by
  subst eqq
  grind

end DiffusionDepositionAndSizeFocusingIn
